import Mathlib

/-!
# Diffusivity below the peak of a linear bake ramp

Gas leaves a solid by bulk diffusion while the temperature T rises linearly to a peak Tₘ. The diffusivity is D = D₀ exp(−E/kT), with constant prefactor D₀, constant activation energy E and Boltzmann's constant k. The hold time at Tₘ that is equivalent to the ramp is the time integral of D(T)/D(Tₘ) over the ramp.

In the theorems, p = kTₘ/E is the thermal energy at the peak relative to the activation energy, and s = (Tₘ − T)/θ is the temperature drop below the peak in units of θ = kTₘ²/E. In these variables the relative diffusivity is D(T)/D(Tₘ) = exp(−s/(1 − p·s)). The theorems give the first-order coefficients of this expression in s at fixed p, and in p at fixed s.
-/

open Real

namespace DiffusivityBelowThePeakOfA

/-- For fixed p > 0, the derivative of the relative diffusivity exp(−s/(1 − p·s)) with respect to the scaled temperature drop s is −1 at the peak, s = 0. -/
theorem relative_diffusivity_slope_at_peak (p : ℝ) (hp : 0 < p) (hne : 1 - p * 0 ≠ 0) :
    deriv (fun s ↦ exp ((-s) / (1 - p * s))) 0 = -1 := by
  have hder : HasDerivAt (fun s ↦ exp ((-s) / (1 - p * s))) _ 0 :=
    ((hasDerivAt_id' _).fun_neg.fun_div (((hasDerivAt_id' _).const_mul p).const_sub 1) (by positivity)).exp
  rw [hder.deriv]
  norm_num

/-- For a fixed scaled temperature drop s > 0, the derivative of the relative diffusivity exp(−s/(1 − p·s)) with respect to p = kTₘ/E is −s²·exp(−s) at p = 0. -/
theorem relative_diffusivity_first_order_in_thermal_energy_ratio (s : ℝ) (hs : 0 < s) (hne : 1 - 0 * s ≠ 0) :
    deriv (fun p ↦ exp ((-s) / (1 - p * s))) 0 = (-s ^ 2) * exp (-s) := by
  have hder : HasDerivAt (fun p ↦ exp ((-s) / (1 - p * s))) _ 0 :=
    ((hasDerivAt_const _ (-s)).fun_div (((hasDerivAt_id' _).mul_const s).const_sub 1) (by positivity)).exp
  rw [hder.deriv]
  ring

end DiffusivityBelowThePeakOfA
